import Mathlib

/-!
# Harmonic phonon modes: frequency response of the Helmholtz energy and the heat-capacity factor z/sinh z

A harmonic solid is held at fixed volume and static lattice energy. A mode of angular frequency ω > 0 at temperature T > 0 contributes f = kT ln[2 sinh(ħω/2kT)] to the Helmholtz energy. Its mean energy, including zero-point energy, is u = (ħω/2) coth(ħω/2kT), and its heat capacity is c = k(z/sinh z)², with z = ħω/2kT. Here k is Boltzmann's constant and ħ is the reduced Planck constant. A small fractional error e in the frequency changes f by e·u to first order, and the temperature derivative of this change is e·c.

In the theorems, a is the energy quantum ħω, b is the thermal energy kT, z is the ratio ħω/2kT, and log is the natural logarithm. The operator a·∂/∂a at fixed b equals ω·∂/∂ω at fixed temperature.
-/

open Real

namespace HarmonicPhononModesFrequencyResponseOf

/-- For positive a = ħω and b = kT, a times the derivative of the mode's Helmholtz energy b ln[2 sinh(a/(2b))] with respect to a, at fixed b, equals the mode's mean energy a/[2 tanh(a/(2b))]. -/
theorem mode_free_energy_response_eq_mean_energy (a b : ℝ) (ha : 0 < a) (hb : 0 < b) :
    a * deriv (fun a ↦ b * log (2 * sinh (a / (2 * b)))) a = a / (2 * tanh (a / (2 * b))) := by
  have hder : HasDerivAt (fun a ↦ b * log (2 * sinh (a / (2 * b)))) _ a :=
    ((((hasDerivAt_id' _).div_const (2 * b)).sinh.const_mul 2).log (by positivity)).const_mul b
  rw [hder.deriv]
  rw [Real.tanh_eq_sinh_div_cosh]
  field_simp

/-- For z = ħω/2kT > 0, the factor z/sinh z, whose square is the mode's heat capacity in units of k, has derivative (sinh z − z cosh z)/sinh² z with respect to z. -/
theorem deriv_heat_capacity_factor_z_div_sinh (z : ℝ) (hz : 0 < z) :
    deriv (fun z ↦ z / sinh z) z = (sinh z - z * cosh z) / (sinh z) ^ 2 := by
  have hder : HasDerivAt (fun z ↦ z / sinh z) _ z :=
    (hasDerivAt_id' _).fun_div (hasDerivAt_id' _).sinh (by positivity)
  rw [hder.deriv]
  ring

end HarmonicPhononModesFrequencyResponseOf
